import Mathlib

/-!
# Weak-beam imaging of dislocations: slope of the strain phase and the stacking-fault energy coefficient

In kinematic weak-beam imaging, a straight dislocation lies in an isotropic elastic medium, its slip plane parallel to the foil and containing the reflection g. Its displacement field R contributes the phase 2πg·R = −m·f(u), where f(u) = arctan u + et·u/(1+u²), m = |g·b| and b is the Burgers vector. Here u = z/x, with z the coordinate along the beam, measured from the slip plane, and x the column's distance from the core; fp stands for df/du. The parameter et equals κ/(2(1−vv)), where vv is Poisson's ratio and κ = (g·bₑ)/(g·b), with bₑ the edge component of b.

An edge dislocation in an fcc crystal (lattice parameter a₀, shear modulus μ) splits into two partials a distance d apart, with edge components a₀/(2√2) and screw components ±a₀/(2√6). In equilibrium the stacking-fault energy equals their repulsion per unit length.
-/

open Real

namespace WeakBeamImagingOfDislocationsSlope

/-- For et > 0, the derivative of the strain phase function f(u) = arctan u + et·u/(1 + u²) with respect to u is fp = (1 + et + (1 − et)u²)/(1 + u²)². -/
theorem strain_phase_function_derivative (u et fp : ℝ) (het : 0 < et) (hne : (1 + u ^ 2) ^ 2 ≠ 0) (hne1 : 1 + u ^ 2 ≠ 0)
    (efp : fp = (1 + et + (1 - et) * u ^ 2) / (1 + u ^ 2) ^ 2) :
    deriv (fun u ↦ arctan u + et * u / (1 + u ^ 2)) u = fp := by
  subst efp
  have hder : HasDerivAt (fun u ↦ arctan u + et * u / (1 + u ^ 2)) _ u :=
    (hasDerivAt_id' _).arctan.fun_add (((hasDerivAt_id' _).const_mul et).fun_div (((hasDerivAt_id' _).fun_pow 2).const_add 1) hne1)
  rw [hder.deriv]
  field_simp
  ring

/-- For et > 0, the derivative df/du of the strain phase function at the slip plane, u = 0, equals 1 + et. -/
theorem strain_phase_function_slope_at_slip_plane (et : ℝ) (het : 0 < et) (hne : 1 + 0 ^ 2 ≠ 0) :
    deriv (fun u ↦ arctan u + et * u / (1 + u ^ 2)) 0 = 1 + et := by
  have hder : HasDerivAt (fun u ↦ arctan u + et * u / (1 + u ^ 2)) _ 0 :=
    (hasDerivAt_id' _).arctan.fun_add (((hasDerivAt_id' _).const_mul et).fun_div (((hasDerivAt_id' _).fun_pow 2).const_add 1) (by positivity))
  rw [hder.deriv]
  ring

/-- For a positive Poisson's ratio vv ≠ 1, the edge and screw terms in the stacking-fault energy, in units of μa₀²/d, combine as (1/(8(1 − vv)) − 1/24)/(2π) = (2 + vv)/(48π(1 − vv)). -/
theorem fault_energy_coefficient_from_edge_and_screw_terms (vv : ℝ) (hvv : 0 < vv) (hne : 8 * (1 - vv) ≠ 0) (hne1 : 48 * π * (1 - vv) ≠ 0) :
    (1 / (8 * (1 - vv)) - 1 / 24) / (2 * π) = (2 + vv) / (48 * π * (1 - vv)) := by
  grind

end WeakBeamImagingOfDislocationsSlope
